import Mathlib

/-!
# Diffusion thermopower of a metal: Fermi function gradient, conductivity exponents and the Nordheim–Gorter rule

Electrons in an isotropic metal scatter elastically with an energy-dependent relaxation time τ, without phonon drag. The energy en is measured from the band bottom. Along the position coordinate r, the chemical potential is mur = m0 + m1·r and the thermal energy k_BT is tr = t0 + t1·r; m0 and t0 are the values at r = 0, m1 and t1 the gradients.

For free electrons, the conductivity at energy en is proportional to en^(3/2)·τ. Constant factors are left out, and √en ^ 3 stands for en^(3/2). Short-range impurities give τ ∝ 1/√en.

Host and solute scattering contribute the resistivities ra and rb, which add up. The thermopowers belonging to them are negative, with magnitudes sa (host) and sb (solute). The magnitude of the total thermopower is the mean of sa and sb weighted by resistivity.
-/

open Real

namespace DiffusionThermopowerOfAMetalFermi

/-- For linear profiles of chemical potential and thermal energy, the position derivative of the Fermi function is its negative energy derivative times a sum of two terms. These are the gradient of the chemical potential and the gradient of the thermal energy multiplied by (en - mur) / tr. -/
theorem fermi_function_position_derivative (en r m0 m1 t0 t1 mur tr : ℝ) (hen : 0 < en) (hr : 0 < r) (hm0 : 0 < m0) (hm1 : 0 < m1)
    (ht0 : 0 < t0) (ht1 : 0 < t1) (emur : mur = m0 + m1 * r) (etr : tr = t0 + t1 * r) :
    deriv (fun r ↦ 1 / (exp ((en - (m0 + m1 * r)) / (t0 + t1 * r)) + 1)) r = (-deriv (fun en ↦ 1 / (exp ((en - (m0 + m1 * r)) / (t0 + t1 * r)) + 1)) en) * (m1 + (en - mur) / tr * t1) := by
  subst etr emur
  have hder1 : HasDerivAt (fun r ↦ 1 / (exp ((en - (m0 + m1 * r)) / (t0 + t1 * r)) + 1)) _ r :=
    (hasDerivAt_const _ 1).fun_div ((((((hasDerivAt_id' _).const_mul m1).const_add m0).const_sub en).fun_div (((hasDerivAt_id' _).const_mul t1).const_add t0) (by positivity)).exp.add_const 1) (by positivity)
  have hder2 : HasDerivAt (fun en ↦ 1 / (exp ((en - (m0 + m1 * r)) / (t0 + t1 * r)) + 1)) _ en :=
    (hasDerivAt_const _ 1).fun_div ((((hasDerivAt_id' _).sub_const (m0 + m1 * r)).div_const (t0 + t1 * r)).exp.add_const 1) (by positivity)
  rw [hder1.deriv, hder2.deriv]
  field_simp
  ring

/-- With a constant relaxation time, the logarithmic derivative of the free-electron conductivity with respect to the logarithm of energy is 3/2. -/
theorem conductivity_exponent_constant_relaxation_time (en : ℝ) (hen : 0 < en) :
    en * deriv (fun en ↦ log ((√en) ^ 3)) en = 3 / 2 := by
  have hder : HasDerivAt (fun en ↦ log ((√en) ^ 3)) _ en :=
    (((hasDerivAt_id' _).sqrt (by positivity)).fun_pow 3).log (by positivity)
  rw [hder.deriv]
  grind

/-- With a relaxation time proportional to 1/√en, as for short-range impurities, the logarithmic derivative of the free-electron conductivity with respect to the logarithm of energy is 1. -/
theorem conductivity_exponent_short_range_impurities (en : ℝ) (hen : 0 < en) :
    en * deriv (fun en ↦ log ((√en) ^ 3 / √en)) en = 1 := by
  have hder : HasDerivAt (fun en ↦ log ((√en) ^ 3 / √en)) _ en :=
    ((((hasDerivAt_id' _).sqrt (by positivity)).fun_pow 3).fun_div ((hasDerivAt_id' _).sqrt (by positivity)) (by positivity)).log (by positivity)
  rw [hder.deriv]
  grind

/-- The resistivity-weighted mean of the two thermopower magnitudes equals the solute value plus a term ra * (sa - sb) divided by the total resistivity. -/
theorem nordheim_gorter_weighted_mean_eq_linear_form (ra rb sa sb : ℝ) (hra : 0 < ra) (hrb : 0 < rb) (hsa : 0 < sa) (hsb : 0 < sb) :
    (ra * sa + rb * sb) / (ra + rb) = sb + ra * (sa - sb) / (ra + rb) := by
  field_simp
  ring

end DiffusionThermopowerOfAMetalFermi
